import Mathlib

/-!
# Bending of a bonded silicon–glass pair by a shrinking layer in the glass

A silicon wafer (thickness hs, biaxial modulus Ms) is bonded without slip to glass (thickness hg, biaxial modulus Mg); Hs = hs + hg. The pair is linearly elastic and unloaded, with small strains and slopes. Next to the interface, a cation-depleted glass layer of thickness xd and unchanged modulus has uniform in-plane free strain ee (negative for shrinkage).

The height z runs from the interface into the silicon; rr is the distance from the axis. The in-plane strain is a1 + kk·z, with a1 its interface value and kk the curvature (positive when the silicon face is convex).

As = Ms·hs + Mg·hg is the stretching stiffness, Dl = Ms·hs² − Mg·hg² twice the modulus's first moment about the interface, zs = Dl/(2·As) the neutral plane's height, and Ds = (Ms·hs³ + Mg·hg³)/3 − As·zs² the bending stiffness. The thin-layer curvature is taken as −Mg·ee·xd·zs/Ds.
-/

open Real

namespace BendingOfABondedSiliconGlass

/-- The z-derivative of the radial displacement rr·(a1 + kk·z) is minus the rr-derivative of the vertical displacement −kk·rr²/2, so the two contributions to the transverse shear strain cancel. -/
theorem bending_displacement_has_no_transverse_shear (rr z kk a1 : ℝ) (hrr : 0 < rr) :
    deriv (fun z ↦ rr * (a1 + kk * z)) z = -deriv (fun rr ↦ (-kk) * rr ^ 2 / 2) rr := by
  have hder1 : HasDerivAt (fun z ↦ rr * (a1 + kk * z)) _ z :=
    (((hasDerivAt_id' _).const_mul kk).const_add a1).const_mul rr
  have hder2 : HasDerivAt (fun rr ↦ (-kk) * rr ^ 2 / 2) _ rr :=
    (((hasDerivAt_id' _).fun_pow 2).const_mul (-kk)).div_const 2
  rw [hder1.deriv, hder2.deriv]
  ring

/-- Three times the product of the stretching and bending stiffnesses equals (Ms·hs + Mg·hg)(Ms·hs³ + Mg·hg³) − 3·Dl²/4. -/
theorem product_of_stretching_and_bending_stiffness (Ms Mg hs hg As Dl zs Ds : ℝ) (hMs : 0 < Ms) (hMg : 0 < Mg) (hhs : 0 < hs) (hhg : 0 < hg)
    (eAs : As = Ms * hs + Mg * hg) (eDl : Dl = Ms * hs ^ 2 - Mg * hg ^ 2)
    (ezs : zs = Dl / (2 * As)) (eDs : Ds = (Ms * hs ^ 3 + Mg * hg ^ 3) / 3 - As * zs ^ 2) :
    3 * As * Ds = (Ms * hs + Mg * hg) * (Ms * hs ^ 3 + Mg * hg ^ 3) - 3 * Dl ^ 2 / 4 := by
  subst eDs ezs eDl eAs
  field_simp
  ring

/-- At zero silicon thickness, the neutral plane lies at −hg/2, in the middle of the glass. -/
theorem neutral_plane_at_glass_midplane_without_silicon (Ms Mg hg : ℝ) (hMs : 0 < Ms) (hMg : 0 < Mg) (hhg : 0 < hg)
    (hne : 2 * (Ms * 0 + Mg * hg) ≠ 0) :
    (Ms * 0 ^ 2 - Mg * hg ^ 2) / (2 * (Ms * 0 + Mg * hg)) = (-hg) / 2 := by
  field_simp
  ring

/-- At zero silicon thickness, the bending stiffness equals Mg·hg/3 times the square of the neutral plane's height. -/
theorem bending_stiffness_without_silicon (Ms Mg hg : ℝ) (hMs : 0 < Ms) (hMg : 0 < Mg) (hhg : 0 < hg)
    (hne : 2 * (Ms * 0 + Mg * hg) ≠ 0) :
    (Ms * 0 ^ 3 + Mg * hg ^ 3) / 3 - (Ms * 0 + Mg * hg) * ((Ms * 0 ^ 2 - Mg * hg ^ 2) / (2 * (Ms * 0 + Mg * hg))) ^ 2 = Mg * hg * ((Ms * 0 ^ 2 - Mg * hg ^ 2) / (2 * (Ms * 0 + Mg * hg))) ^ 2 / 3 := by
  field_simp
  ring

/-- At zero silicon thickness, the expression for the thin-layer curvature reduces to 6·ee·xd/hg², which is Stoney's formula written with the layer's free strain. -/
theorem thin_layer_curvature_without_silicon_is_stoney_formula (Ms Mg hg xd ee : ℝ) (hMs : 0 < Ms) (hMg : 0 < Mg) (hhg : 0 < hg) (hxd : 0 < xd)
    (hne : (Ms * 0 ^ 3 + Mg * hg ^ 3) / 3 - (Ms * 0 + Mg * hg) * ((Ms * 0 ^ 2 - Mg * hg ^ 2) / (2 * (Ms * 0 + Mg * hg))) ^ 2 ≠ 0)
    (hne1 : 2 * (Ms * 0 + Mg * hg) ≠ 0) :
    (-Mg) * ee * xd * ((Ms * 0 ^ 2 - Mg * hg ^ 2) / (2 * (Ms * 0 + Mg * hg))) / ((Ms * 0 ^ 3 + Mg * hg ^ 3) / 3 - (Ms * 0 + Mg * hg) * ((Ms * 0 ^ 2 - Mg * hg ^ 2) / (2 * (Ms * 0 + Mg * hg))) ^ 2) = 6 * ee * xd / hg ^ 2 := by
  grind

/-- The middle of the silicon wafer lies at the height Mg·hg·Hs/(2·As) above the neutral plane. -/
theorem height_of_silicon_midplane_above_neutral_plane (Ms Mg hs hg As Hs Dl zs : ℝ) (hMs : 0 < Ms) (hMg : 0 < Mg) (hhs : 0 < hs) (hhg : 0 < hg)
    (eAs : As = Ms * hs + Mg * hg) (eHs : Hs = hs + hg)
    (eDl : Dl = Ms * hs ^ 2 - Mg * hg ^ 2) (ezs : zs = Dl / (2 * As)) :
    hs / 2 - zs = Mg * hg * Hs / (2 * As) := by
  subst ezs eDl eHs eAs
  field_simp
  ring

end BendingOfABondedSiliconGlass
